import Mathlib

/-!
# Seam and groove in film overgrowth across a copper line

An Al₂O₃ film grows from SiO₂ pads on both sides of a long, straight Cu line with vertical sidewalls. The pads are flush with the Cu top or recessed below it. No film nucleates on the Cu, but film from the pads spreads over it, growing equally in all directions. The films from the two sides meet at the middle of the Cu top and then form a seam above it.

The width of the Cu line is a. The film thickness added on the flat pads after the two films have met is v. The flat film top over the pads then lies a/2 + v above the Cu top, and the seam lies √(v(a + v)) above the Cu top. The depth of the seam below the flat film top is q.
-/

open Real

namespace SeamAndGrooveInFilmOvergrowth

/-- The derivative of the seam height √(v(a + v)) with respect to the thickness v added after closure is the height a/2 + v of the flat film top divided by the seam height. -/
theorem deriv_seam_height_wrt_added_thickness (a v : ℝ) (ha : 0 < a) (hv : 0 < v) :
    deriv (fun v ↦ √(v * (a + v))) v = (a / 2 + v) / √(v * (a + v)) := by
  have hder : HasDerivAt (fun v ↦ √(v * (a + v))) _ v :=
    ((hasDerivAt_id' _).fun_mul ((hasDerivAt_id' _).const_add a)).sqrt (by positivity)
  rw [hder.deriv]
  ring

/-- If the flat film top lies q/2 + a²/(8q) above the Cu top, the squared seam height, which is the square of this height minus a²/4, equals (a²/(8q) − q/2)². -/
theorem seam_height_sq_from_groove_depth (a q : ℝ) (ha : 0 < a) (hq : 0 < q) :
    (q / 2 + a ^ 2 / (8 * q)) ^ 2 - a ^ 2 / 4 = (a ^ 2 / (8 * q) - q / 2) ^ 2 := by
  field_simp
  ring

end SeamAndGrooveInFilmOvergrowth
